import Mathlib

/-!
# Gauge-origin error of the magnetisability in a minimal s and p basis

In a finite basis, the magnetisability for a field along z can depend on the gauge origin. In atomic units, one electron in the potential −Zs/r is described by its ground state |0⟩ and a p shell containing χ ∝ x·exp(−ζr); Zs is the nuclear charge and s = ζ/Zs. Taken as given are the excitation energy ω = Zs²(s²−s+1)/2, ⟨χ|pₓ|0⟩ = 8i·Zs·(√s)⁵/(1+s)⁴ and ⟨χ|x|0⟩ = 32(√s)⁵/[Zs(1+s)⁵].

An alkane is modelled by m ≥ 2 sites along x at spacing a, with 8 independent electrons per inner site and 9 per terminal site, each with this field-independent basis on its site. The magnetisability error is −δ/4 times the sum, over electrons, of squared site–origin distances, where δ is the one-electron deficit in the Thomas–Reiche–Kuhn sum rule. Chain errors are written in units of −δa².
-/

open Real

namespace GaugeOriginErrorOfTheMagnetisability

/-- For positive s and Zs, the given expressions for ⟨χ|pₓ|0⟩ and iω⟨χ|x|0⟩, with the common factor i cancelled, have the ratio (1 + s)/[2(s² − s + 1)]. -/
theorem momentum_to_position_matrix_element_ratio (s Zs : ℝ) (hs : 0 < s) (hZs : 0 < Zs)
    (hne : Zs ^ 2 * (s ^ 2 - s + 1) / 2 * 32 * (√s) ^ 5 / (Zs * (1 + s) ^ 5) ≠ 0)
    (hne1 : 2 * (s ^ 2 - s + 1) ≠ 0) :
    8 * Zs * (√s) ^ 5 / (1 + s) ^ 4 / (Zs ^ 2 * (s ^ 2 - s + 1) / 2 * 32 * (√s) ^ 5 / (Zs * (1 + s) ^ 5)) = (1 + s) / (2 * (s ^ 2 - s + 1)) := by
  field_simp
  ring

/-- In units of −δa², the error (m − 1)(4m² + 7m − 3)/24 for a gauge origin at the chain centre and the term (4m + 1)(m − 1)²/8 from moving the origin to a terminal site add up to (m − 1)(8m² − m − 3)/12. -/
theorem central_error_plus_origin_shift_eq_terminal_error (m : ℝ) (hm : 0 < m) :
    (m - 1) * (4 * m ^ 2 + 7 * m - 3) / 24 + (4 * m + 1) * (m - 1) ^ 2 / 8 = (m - 1) * (8 * m ^ 2 - m - 3) / 12 := by
  ring

end GaugeOriginErrorOfTheMagnetisability
